import Mathlib

/-!
# Seniority and the pair transfer between s²lⁿ and lⁿ⁺²: two algebraic steps

Coulomb repulsion couples the atomic configurations s²lⁿ and lⁿ⁺². For a nonrelativistic Hamiltonian, a common closed core and common orthonormal orbitals with one real radial function per shell, the coupling is proportional to the quasispin raising operator Q₊, which adds a ¹S electron pair to the l shell.

Here l is the shell's orbital quantum number, n its electron number before the transfer, and x the magnetic quantum number of an orbital. The operator L₊ raises x with coefficient √(l(l+1) − x(x+1)), in units of ħ. The seniority v counts the electrons left when no further pair can be removed, so a state contains t = (n − v)/2 added pairs. With Ω = 2l + 1, applying Q₊ to a normalized state gives squared norm (t + 1)(Ω − v − t). The theorems treat n, v, l and x as positive real numbers.
-/

open Real

namespace SeniorityAndThePairTransferBetween

/-- For positive l and x, the squared orbital raising coefficient l(l+1) − x(x+1) is unchanged when x is replaced by −x − 1. -/
theorem squared_raising_coefficient_reflection_symmetry (l x : ℝ) (hl : 0 < l) (hx : 0 < x) :
    l * (l + 1) - ((-x) - 1) * ((-x) - 1 + 1) = l * (l + 1) - x * (x + 1) := by
  ring

/-- For positive n, v and l, the pair-addition factor (t + 1)(Ω − v − t), with t = (n − v)/2 and Ω = 2l + 1, equals (n − v + 2)(4l + 2 − n − v)/4. -/
theorem pair_addition_factor_in_electron_number_and_seniority (n v l : ℝ) (hn : 0 < n) (hv : 0 < v) (hl : 0 < l) :
    ((n - v) / 2 + 1) * (2 * l + 1 - v - (n - v) / 2) = (n - v + 2) * (4 * l + 2 - n - v) / 4 := by
  ring

end SeniorityAndThePairTransferBetween
